import Mathlib

/-!
# Dipole transition weights in the self-broadening of inversion lines

Inversion lines (J, K) of a gas of symmetric tops, modelled on NH₃, are broadened by dipole–dipole collisions. The dipole conserves K and changes J by 0, +1 or −1, with weights D₀, D₊, D₋. These are squared Clebsch–Gordan coefficients, whose formulas are taken as given. In the first theorem they are Dz, Dp, Dm, while j and k are the rotational quantum number J and its projection K on the figure axis, treated as real numbers.

Only channels conserving the total rotational energy are kept, and they count as resonant. For an absorber (J, K) and a perturber (J₂, K₂) with J₂ = J + 1, their total weight is W = D₀(J,K)·D₀(J₂,K₂) + D₊(J,K)·D₋(J₂,K₂). The first term describes inversion alone, the second inversion with exchange of J. In the second theorem k is the perturber's K₂.
-/

open Real

namespace DipoleTransitionWeightsInTheSelf

/-- For positive J and K, the weights D₀ = K²/(J(J+1)), D₊ = ((J+1)² − K²)/((J+1)(2J+1)) and D₋ = (J² − K²)/(J(2J+1)) add up to 1. -/
theorem dipole_transition_weights_sum_to_one (j k Dm Dp Dz : ℝ) (hj : 0 < j) (hk : 0 < k)
    (eDm : Dm = (j ^ 2 - k ^ 2) / (j * (2 * j + 1)))
    (eDp : Dp = ((j + 1) ^ 2 - k ^ 2) / ((j + 1) * (2 * j + 1)))
    (eDz : Dz = k ^ 2 / (j * (j + 1))) :
    Dz + Dp + Dm = 1 := by
  subst eDz eDp eDm
  field_simp
  ring

/-- For the line (3, 3) and a perturber with J₂ = 4 and K₂ = k > 0, the resonant weight W evaluates to (3/4)·k²/20 + (1/4)·(16 − k²)/36. -/
theorem resonant_weight_of_line_3_3_with_perturber_j_4 (k : ℝ) (hk : 0 < k) :
    3 ^ 2 / (3 * (3 + 1)) * (k ^ 2 / (4 * (4 + 1))) + ((3 + 1) ^ 2 - 3 ^ 2) / ((3 + 1) * (2 * 3 + 1)) * ((4 ^ 2 - k ^ 2) / (4 * (2 * 4 + 1))) = 3 / 4 * k ^ 2 / 20 + 1 / 4 * (16 - k ^ 2) / 36 := by
  ring

end DipoleTransitionWeightsInTheSelf
